import Mathlib

/-!
# Kondo exchange and potential scattering from the Anderson model

An Anderson impurity orbital (level ε_d measured from the Fermi energy, repulsion u, real hybridisation v with a band) holds one electron. Emptying it costs a = −ε_d > 0; doubly occupying it costs b = ε_d + u > 0. Second-order elimination of these states, taken as given, yields the Kondo interaction J S·s + W n (impurity spin S, local band spin s and occupation n). At band energy e, the exchange is J = 2v²[1/(a+e) + 1/(b−e)] and the potential is W = (v²/2)[1/(a+e) − 1/(b−e)]; J0 and W0 are their Fermi-level values (e = 0). The asymmetry x = (b−a)/u gives a = u(1−x)/2, b = u(1+x)/2.

In the last theorem alone, v is instead the initial coupling ρJ0 (ρ: density of states per orbital and spin), and x = ln(Λ/L), where the band window's half-width is narrowed from Λ to L.
-/

open Real

namespace KondoExchangeAndPotentialScatteringFrom

/-- The potential W0 + J0/4 felt by a band electron whose spin is parallel to the impurity spin equals v²/a. -/
theorem parallel_spin_potential (a b v J0 W0 : ℝ) (ha : 0 < a) (hb : 0 < b) (hv : 0 < v) (hne : a + 0 ≠ 0)
    (hne1 : b - 0 ≠ 0) (eJ0 : J0 = 2 * v ^ 2 * (1 / (a + 0) + 1 / (b - 0)))
    (eW0 : W0 = v ^ 2 / 2 * (1 / (a + 0) - 1 / (b - 0))) :
    W0 + J0 / 4 = v ^ 2 / a := by
  subst eW0 eJ0
  ring

/-- The potential W0 − J0/4 felt by a band electron whose spin is antiparallel to the impurity spin equals −v²/b. -/
theorem antiparallel_spin_potential (a b v J0 W0 : ℝ) (ha : 0 < a) (hb : 0 < b) (hv : 0 < v) (hne : a + 0 ≠ 0)
    (hne1 : b - 0 ≠ 0) (eJ0 : J0 = 2 * v ^ 2 * (1 / (a + 0) + 1 / (b - 0)))
    (eW0 : W0 = v ^ 2 / 2 * (1 / (a + 0) - 1 / (b - 0))) :
    W0 - J0 / 4 = (-v ^ 2) / b := by
  subst eW0 eJ0
  ring

/-- For positive asymmetry x ≠ 1, the exchange at the Fermi level equals 8v²/[u(1 − x²)]. -/
theorem exchange_in_terms_of_asymmetry (v x u : ℝ) (hv : 0 < v) (hx : 0 < x) (hu : 0 < u) (hne : u * (1 - x) / 2 + 0 ≠ 0)
    (hne1 : u * (1 + x) / 2 - 0 ≠ 0) (hne2 : u * (1 - x ^ 2) ≠ 0) :
    2 * v ^ 2 * (1 / (u * (1 - x) / 2 + 0) + 1 / (u * (1 + x) / 2 - 0)) = 8 * v ^ 2 / (u * (1 - x ^ 2)) := by
  grind

/-- For positive asymmetry x ≠ 1, the ratio of the potential to the exchange at the Fermi level equals x/4. -/
theorem potential_to_exchange_ratio_eq_quarter_asymmetry (v x u : ℝ) (hv : 0 < v) (hx : 0 < x) (hu : 0 < u)
    (hne : 2 * v ^ 2 * (1 / (u * (1 - x) / 2 + 0) + 1 / (u * (1 + x) / 2 - 0)) ≠ 0)
    (hne1 : u * (1 - x) / 2 + 0 ≠ 0) (hne2 : u * (1 + x) / 2 - 0 ≠ 0) :
    v ^ 2 / 2 * (1 / (u * (1 - x) / 2 + 0) - 1 / (u * (1 + x) / 2 - 0)) / (2 * v ^ 2 * (1 / (u * (1 - x) / 2 + 0) + 1 / (u * (1 + x) / 2 - 0))) = x / 4 := by
  grind

/-- At the symmetric point a = b, the potential at a positive band energy e ≠ a equals −v²e/(a² − e²). -/
theorem potential_at_symmetric_point_vs_band_energy (a e v : ℝ) (ha : 0 < a) (he : 0 < e) (hv : 0 < v) (hne : a - e ≠ 0)
    (hne1 : a ^ 2 - e ^ 2 ≠ 0) :
    v ^ 2 / 2 * (1 / (a + e) - 1 / (a - e)) = (-v ^ 2) * e / (a ^ 2 - e ^ 2) := by
  field_simp
  ring

/-- For a positive initial coupling v and x = ln(Λ/L) > 0 with vx ≠ 1, the derivative of the running dimensionless exchange v/(1 − vx) with respect to x equals the square of this running exchange. -/
theorem running_coupling_derivative_eq_square (v x : ℝ) (hv : 0 < v) (hx : 0 < x) (hne : 1 - v * x ≠ 0) :
    deriv (fun x ↦ v / (1 - v * x)) x = (v / (1 - v * x)) ^ 2 := by
  have hder : HasDerivAt (fun x ↦ v / (1 - v * x)) _ x :=
    (hasDerivAt_const _ v).fun_div (((hasDerivAt_id' _).const_mul v).const_sub 1) hne
  rw [hder.deriv]
  field_simp
  ring

end KondoExchangeAndPotentialScatteringFrom
